import Mathlib

/-!
# Thermoelastic displacements of a half-space under striped heating

An isotropic elastic half-space z > 0 is in plane strain, with x along its face and z the depth. A flux modulation q·cos(kx) enters at the face and is conducted inward in steady state. Here k is the wavenumber, kap the thermal conductivity, nu the Poisson ratio, mu the shear modulus and T1 the temperature modulation at (x, z). The displacements along x and z are written out in the theorems. The normal stress along an axis, divided by 2·mu, is the strain along that axis plus iso, the part common to all axes. In the theorems with q, a is the constant linear expansion coefficient. In the theorem on the face shear stress, a is instead the coefficient in the free thermal strain a·z·exp(−kz)·cos(kx).
-/

open Real

namespace ThermoelasticDisplacementsOfAHalfSpace

/-- For the given displacements and temperature modulation, the normal stress along x, divided by twice the shear modulus, is zero. -/
theorem lateral_normal_stress_eq_zero (x z k q kap a nu T1 iso : ℝ) (hx : 0 < x) (hz : 0 < z) (hk : 0 < k) (hq : 0 < q)
    (hkap : 0 < kap) (ha : 0 < a) (hnu : 0 < nu) (hne : 1 - 2 * nu ≠ 0)
    (eT1 : T1 = q / (kap * k) * exp ((-k) * z) * cos (k * x))
    (eiso : iso = (nu * (deriv (fun x ↦ (1 + nu) * a * q / (kap * k ^ 2) * exp ((-k) * z) * sin (k * x)) x + deriv (fun z ↦ (-(1 + nu)) * a * q / (kap * k ^ 2) * exp ((-k) * z) * cos (k * x)) z) - (1 + nu) * a * T1) / (1 - 2 * nu)) :
    deriv (fun x ↦ (1 + nu) * a * q / (kap * k ^ 2) * exp ((-k) * z) * sin (k * x)) x + iso = 0 := by
  subst eiso eT1
  have hder1 : HasDerivAt (fun x ↦ (1 + nu) * a * q / (kap * k ^ 2) * exp ((-k) * z) * sin (k * x)) _ x :=
    ((hasDerivAt_id' _).const_mul k).sin.const_mul ((1 + nu) * a * q / (kap * k ^ 2) * exp ((-k) * z))
  have hder2 : HasDerivAt (fun z ↦ (-(1 + nu)) * a * q / (kap * k ^ 2) * exp ((-k) * z) * cos (k * x)) _ z :=
    (((hasDerivAt_id' _).const_mul (-k)).exp.const_mul ((-(1 + nu)) * a * q / (kap * k ^ 2))).mul_const (cos (k * x))
  rw [hder1.deriv, hder2.deriv]
  grind

/-- For the same displacements and temperature modulation, the normal stress along z, divided by twice the shear modulus, is zero. -/
theorem vertical_normal_stress_eq_zero (x z k q kap a nu T1 iso : ℝ) (hx : 0 < x) (hz : 0 < z) (hk : 0 < k) (hq : 0 < q)
    (hkap : 0 < kap) (ha : 0 < a) (hnu : 0 < nu) (hne : 1 - 2 * nu ≠ 0)
    (eT1 : T1 = q / (kap * k) * exp ((-k) * z) * cos (k * x))
    (eiso : iso = (nu * (deriv (fun x ↦ (1 + nu) * a * q / (kap * k ^ 2) * exp ((-k) * z) * sin (k * x)) x + deriv (fun z ↦ (-(1 + nu)) * a * q / (kap * k ^ 2) * exp ((-k) * z) * cos (k * x)) z) - (1 + nu) * a * T1) / (1 - 2 * nu)) :
    deriv (fun z ↦ (-(1 + nu)) * a * q / (kap * k ^ 2) * exp ((-k) * z) * cos (k * x)) z + iso = 0 := by
  subst eiso eT1
  have hder1 : HasDerivAt (fun z ↦ (-(1 + nu)) * a * q / (kap * k ^ 2) * exp ((-k) * z) * cos (k * x)) _ z :=
    (((hasDerivAt_id' _).const_mul (-k)).exp.const_mul ((-(1 + nu)) * a * q / (kap * k ^ 2))).mul_const (cos (k * x))
  have hder2 : HasDerivAt (fun x ↦ (1 + nu) * a * q / (kap * k ^ 2) * exp ((-k) * z) * sin (k * x)) _ x :=
    ((hasDerivAt_id' _).const_mul k).sin.const_mul ((1 + nu) * a * q / (kap * k ^ 2) * exp ((-k) * z))
  rw [hder1.deriv, hder2.deriv]
  grind

/-- The z-derivative of the lateral displacement and the x-derivative of the vertical displacement add up to zero, so the displacements produce no shear strain in the xz plane. -/
theorem shear_strain_eq_zero (x z k q kap a nu : ℝ) (hx : 0 < x) (hz : 0 < z) (hk : 0 < k) (hq : 0 < q)
    (hkap : 0 < kap) (ha : 0 < a) (hnu : 0 < nu) :
    deriv (fun z ↦ (1 + nu) * a * q / (kap * k ^ 2) * exp ((-k) * z) * sin (k * x)) z + deriv (fun x ↦ (-(1 + nu)) * a * q / (kap * k ^ 2) * exp ((-k) * z) * cos (k * x)) x = 0 := by
  have hder1 : HasDerivAt (fun z ↦ (1 + nu) * a * q / (kap * k ^ 2) * exp ((-k) * z) * sin (k * x)) _ z :=
    (((hasDerivAt_id' _).const_mul (-k)).exp.const_mul ((1 + nu) * a * q / (kap * k ^ 2))).mul_const (sin (k * x))
  have hder2 : HasDerivAt (fun x ↦ (-(1 + nu)) * a * q / (kap * k ^ 2) * exp ((-k) * z) * cos (k * x)) _ x :=
    ((hasDerivAt_id' _).const_mul k).cos.const_mul ((-(1 + nu)) * a * q / (kap * k ^ 2) * exp ((-k) * z))
  rw [hder1.deriv, hder2.deriv]
  ring

/-- For the vertical displacement of laterally clamped columns, the vertical strain times 1 − nu equals 1 + nu times the free thermal strain a·T1. -/
theorem clamped_column_vertical_strain (x z k q kap a nu T1 : ℝ) (hx : 0 < x) (hz : 0 < z) (hk : 0 < k) (hq : 0 < q)
    (hkap : 0 < kap) (ha : 0 < a) (hnu : 0 < nu) (hne : 1 - nu ≠ 0)
    (eT1 : T1 = q / (kap * k) * exp ((-k) * z) * cos (k * x)) :
    (1 - nu) * deriv (fun z ↦ (-(1 + nu)) * a * q / (kap * k ^ 2) * exp ((-k) * z) * cos (k * x) / (1 - nu)) z = (1 + nu) * a * T1 := by
  subst eT1
  have hder : HasDerivAt (fun z ↦ (-(1 + nu)) * a * q / (kap * k ^ 2) * exp ((-k) * z) * cos (k * x) / (1 - nu)) _ z :=
    ((((hasDerivAt_id' _).const_mul (-k)).exp.const_mul ((-(1 + nu)) * a * q / (kap * k ^ 2))).mul_const (cos (k * x))).div_const (1 - nu)
  rw [hder.deriv]
  field_simp

/-- The displacements given for the free thermal strain a·z·exp(−kz)·cos(kx) produce no shear stress at the face z = 0. -/
theorem face_shear_stress_eq_zero_of_linear_exp_profile (x k a nu mu : ℝ) (hx : 0 < x) (hk : 0 < k) (ha : 0 < a) (hnu : 0 < nu) (hmu : 0 < mu)
    (hne : 4 * k ^ 2 * (1 - nu) ≠ 0) :
    mu * (deriv (fun z ↦ (1 + nu) * a / (4 * k ^ 2 * (1 - nu)) * (2 * (1 - nu) + k ^ 2 * z ^ 2) * exp ((-k) * z) * sin (k * x)) 0 + deriv (fun x ↦ (-((1 + nu) * a / (4 * k ^ 2 * (1 - nu)))) * (2 * (1 - nu) + 2 * k * 0 - k ^ 2 * 0 ^ 2) * exp ((-k) * 0) * cos (k * x)) x) = 0 := by
  have hder1 : HasDerivAt (fun z ↦ (1 + nu) * a / (4 * k ^ 2 * (1 - nu)) * (2 * (1 - nu) + k ^ 2 * z ^ 2) * exp ((-k) * z) * sin (k * x)) _ 0 :=
    ((((((hasDerivAt_id' _).fun_pow 2).const_mul (k ^ 2)).const_add (2 * (1 - nu))).const_mul ((1 + nu) * a / (4 * k ^ 2 * (1 - nu)))).fun_mul ((hasDerivAt_id' _).const_mul (-k)).exp).mul_const (sin (k * x))
  have hder2 : HasDerivAt (fun x ↦ (-((1 + nu) * a / (4 * k ^ 2 * (1 - nu)))) * (2 * (1 - nu) + 2 * k * 0 - k ^ 2 * 0 ^ 2) * exp ((-k) * 0) * cos (k * x)) _ x :=
    ((hasDerivAt_id' _).const_mul k).cos.const_mul ((-((1 + nu) * a / (4 * k ^ 2 * (1 - nu)))) * (2 * (1 - nu) + 2 * k * 0 - k ^ 2 * 0 ^ 2) * exp ((-k) * 0))
  rw [hder1.deriv, hder2.deriv]
  ring

end ThermoelasticDisplacementsOfAHalfSpace
